import Mathlib

/-!
# Uniform ferroelectric film with a 2–4 potential: switching, capacitance and a series dielectric

A uniformly polarised ferroelectric film below its transition temperature has free energy density −(M/2)x² + (B/4)x⁴ − Ex. Here x is the switchable polarisation, E the field in the film, and M, B > 0. Stationary states obey E = −Mx + Bx³. The turning points are x = ±x*, with x* = √(M/(3B)), and the intrinsic coercive field is Ec = (2/3)Mx*. With u = x/x*, the equation of state reads u³ − 3u = 2E/Ec.

The film has thickness tt and background permittivity eb, including the vacuum part, and lies between plane electrodes without leakage or internal free charge. Its voltage is tt·E, and the electrode charge per area is Q = x + eb·E. With a linear dielectric of capacitance per area cd in series, the applied voltage is V = tt·E + Q/cd.
-/

open Real

namespace UniformFerroelectricFilmWithAPotential

/-- The cubic u³ − 3u − 2, whose zeros are the stationary states at E = Ec, factorises as (u + 1)²(u − 2), with a double root at u = −1 and a simple root at u = 2. -/
theorem cubic_at_coercive_field_factorises (u : ℝ) :
    (u + 1) ^ 2 * (u - 2) = u ^ 3 - 3 * u - 2 := by
  ring

/-- Along the equation of state, where the derivative of the film voltage with respect to x is nonzero, the differential capacitance per area, (dQ/dx)/(d(tt·E)/dx), equals (1 + eb·k)/(tt·k). Here k = 3Bx² − M is the curvature of the free energy density. -/
theorem film_differential_capacitance (M B eb tt x : ℝ) (hM : 0 < M) (hB : 0 < B) (heb : 0 < eb) (htt : 0 < tt)
    (hne : deriv (fun x ↦ tt * ((-M) * x + B * x ^ 3)) x ≠ 0)
    (hne1 : tt * (3 * B * x ^ 2 - M) ≠ 0) :
    deriv (fun x ↦ x + eb * ((-M) * x + B * x ^ 3)) x / deriv (fun x ↦ tt * ((-M) * x + B * x ^ 3)) x = (1 + eb * (3 * B * x ^ 2 - M)) / (tt * (3 * B * x ^ 2 - M)) := by
  have hder1 : HasDerivAt (fun x ↦ x + eb * ((-M) * x + B * x ^ 3)) _ x :=
    (hasDerivAt_id' _).fun_add ((((hasDerivAt_id' _).const_mul (-M)).fun_add (((hasDerivAt_id' _).fun_pow 3).const_mul B)).const_mul eb)
  have hder2 : HasDerivAt (fun x ↦ tt * ((-M) * x + B * x ^ 3)) _ x :=
    (((hasDerivAt_id' _).const_mul (-M)).fun_add (((hasDerivAt_id' _).fun_pow 3).const_mul B)).const_mul tt
  rw [hder1.deriv, hder2.deriv]
  ring

/-- For a stationary state of the film in series with the dielectric, the applied voltage V satisfies λ·cd·V = (λ − M)x + Bx³, where λ = 1/(eb + cd·tt). This has the form of the film's equation of state, with field λ·cd·V, linear coefficient λ − M and the same cubic coefficient B. -/
theorem series_stack_obeys_cubic_equation_of_state (M B eb cd tt x : ℝ) (hM : 0 < M) (hB : 0 < B) (heb : 0 < eb) (hcd : 0 < cd)
    (htt : 0 < tt) :
    cd * (tt * ((-M) * x + B * x ^ 3) + (eb * ((-M) * x + B * x ^ 3) + x) / cd) / (eb + cd * tt) = (1 / (eb + cd * tt) - M) * x + B * x ^ 3 := by
  field_simp
  ring

end UniformFerroelectricFilmWithAPotential
